import Mathlib

/-!
# Thermal expansion of a tetragonal tin grain: line length and cell volume

A tin grain is modelled as a homogeneous, stress-free tetragonal crystal at uniform temperature T, whose material points move with the lattice. The variable t is T − T₀, where T₀ is a reference temperature. At T₀ the cell has perpendicular edges ael, ael (along x and y) and cel (along z, the c axis). The edges are taken to grow linearly, as ael·(1 + xa·t) and cel·(1 + xc·t), so xa and xc are the linear expansion coefficients at T₀ across and along the c axis. A material line spans fixed, not necessarily integer, numbers p, q and s of cell edges along x, y and z; its length L follows from Pythagoras' theorem. All parameters are positive. The hypothesis hne says that the line's length, or the cell's volume, is nonzero at t = 0.
-/

open Real

namespace ThermalExpansionOfATetragonalTin

/-- At T₀ the material line has the expansion coefficient (1/L)·dL/dT = xa + (xc − xa)·cos²θ. Here θ is its angle to the c axis, and cos²θ appears as the ratio s²·cel² / ((p² + q²)·ael² + s²·cel²). -/
theorem linear_expansion_coefficient_of_oblique_line (xa xc p q s ael cel : ℝ) (hxa : 0 < xa) (hxc : 0 < xc) (hp : 0 < p) (hq : 0 < q)
    (hs : 0 < s) (hael : 0 < ael) (hcel : 0 < cel)
    (hne : √((p ^ 2 + q ^ 2) * (ael * (1 + xa * 0)) ^ 2 + s ^ 2 * (cel * (1 + xc * 0)) ^ 2) ≠ 0) :
    deriv (fun t ↦ √((p ^ 2 + q ^ 2) * (ael * (1 + xa * t)) ^ 2 + s ^ 2 * (cel * (1 + xc * t)) ^ 2)) 0 / √((p ^ 2 + q ^ 2) * (ael * (1 + xa * 0)) ^ 2 + s ^ 2 * (cel * (1 + xc * 0)) ^ 2) = xa + (xc - xa) * s ^ 2 * cel ^ 2 / ((p ^ 2 + q ^ 2) * ael ^ 2 + s ^ 2 * cel ^ 2) := by
  have hder : HasDerivAt (fun t ↦ √((p ^ 2 + q ^ 2) * (ael * (1 + xa * t)) ^ 2 + s ^ 2 * (cel * (1 + xc * t)) ^ 2)) _ 0 :=
    (((((((hasDerivAt_id' _).const_mul xa).const_add 1).const_mul ael).fun_pow 2).const_mul (p ^ 2 + q ^ 2)).fun_add ((((((hasDerivAt_id' _).const_mul xc).const_add 1).const_mul cel).fun_pow 2).const_mul (s ^ 2))).sqrt (by positivity)
  rw [hder.deriv]
  field_simp
  rw [Real.sq_sqrt (by positivity)]
  ring

/-- At T₀ the volume V of the tetragonal cell has the expansion coefficient (1/V)·dV/dT = 2·xa + xc. -/
theorem volume_expansion_coefficient_of_tetragonal_cell (xa xc ael cel : ℝ) (hxa : 0 < xa) (hxc : 0 < xc) (hael : 0 < ael) (hcel : 0 < cel)
    (hne : (ael * (1 + xa * 0)) ^ 2 * cel * (1 + xc * 0) ≠ 0) :
    deriv (fun t ↦ (ael * (1 + xa * t)) ^ 2 * cel * (1 + xc * t)) 0 / ((ael * (1 + xa * 0)) ^ 2 * cel * (1 + xc * 0)) = 2 * xa + xc := by
  have hder : HasDerivAt (fun t ↦ (ael * (1 + xa * t)) ^ 2 * cel * (1 + xc * t)) _ 0 :=
    ((((((hasDerivAt_id' _).const_mul xa).const_add 1).const_mul ael).fun_pow 2).mul_const cel).fun_mul (((hasDerivAt_id' _).const_mul xc).const_add 1)
  rw [hder.deriv]
  field_simp
  ring

end ThermalExpansionOfATetragonalTin
